import Mathlib

/-!
# Algebraic steps in the multipole analysis of an anisotropic exponential charge density

A molecule is modelled by a rigid charge density proportional to exp(−aa·r − bb·z), with decay constant aa and anisotropy constant bb, 0 < bb < aa. A point charge lies on the z axis at distance R from the origin. Put s = 2·bb/(aa² − bb²). The multipole series of the interaction energy diverges; its smallest term falls as √R·exp(−R/s).

The unexpanded energy contains a term proportional to exp(−(aa + bb)R) on the positive axis and to exp(−(aa − bb)R) on the negative axis. It is evaluated using the prolate spheroidal coordinate eta = (r − r′)/R, where r and r′ are the distances from the origin and the point charge. On the positive axis, substituting p = (aa + bb)(1 + eta)/2 leads to the integral of exp(−pR)/(1 + s·p)² over 0 ≤ p ≤ aa + bb.
-/

open Real

namespace AlgebraicStepsInTheMultipoleAnalysis

/-- With p = (aa + bb)(1 + eta)/2, the denominator aa + bb·eta of the spheroidal integral on the positive axis equals (aa² − bb² + 2·bb·p)/(aa + bb). -/
theorem spheroidal_denominator_after_substitution (aa bb eta : ℝ) (haa : 0 < aa) (hbb : 0 < bb) :
    aa + bb * eta = (aa ^ 2 - bb ^ 2 + 2 * bb * (aa + bb) * (1 + eta) / 2) / (aa + bb) := by
  field_simp
  ring

/-- At the upper limit p = aa + bb of the energy integral on the positive axis, the factor 1 + s·p equals (aa + bb)/(aa − bb). -/
theorem linear_factor_at_upper_integration_limit (aa bb : ℝ) (haa : 0 < aa) (hbb : 0 < bb) (hne : aa ^ 2 - bb ^ 2 ≠ 0)
    (hne1 : aa - bb ≠ 0) :
    1 + 2 * bb * (aa + bb) / (aa ^ 2 - bb ^ 2) = (aa + bb) / (aa - bb) := by
  field_simp
  ring

/-- The exponential decay rate 1/s of the smallest multipole term, minus the decay rate aa − bb on the negative axis, equals (aa − bb)²/(2·bb). -/
theorem decay_rate_difference_on_negative_axis (aa bb : ℝ) (haa : 0 < aa) (hbb : 0 < bb) :
    (aa ^ 2 - bb ^ 2) / (2 * bb) - (aa - bb) = (aa - bb) ^ 2 / (2 * bb) := by
  field_simp
  ring

/-- The exponential decay rate 1/s of the smallest multipole term, minus the decay rate aa + bb on the positive axis, equals (aa + bb)(aa − 3·bb)/(2·bb). -/
theorem decay_rate_difference_on_positive_axis (aa bb : ℝ) (haa : 0 < aa) (hbb : 0 < bb) :
    (aa ^ 2 - bb ^ 2) / (2 * bb) - (aa + bb) = (aa + bb) * (aa - 3 * bb) / (2 * bb) := by
  field_simp
  ring

end AlgebraicStepsInTheMultipoleAnalysis
